import Mathlib

/-!
# Two algebraic steps from the Dirac equation to IORA

In atomic units, with energies counted from the rest energy, the Dirac operator h in a potential V maps (ψ, χ) to (Vψ + cπχ, cπψ − Dχ), where π = σ·p and D = 2c² − V. The infinite-order regular approximation (IORA) results from eliminating χ at energy E and keeping only 1/D − E/D² of 1/(D + E).

The theorems are identities between real numbers: dd stands for D, en for the energy E, and v for V. In the quadratic form of h − E, the upper component ψ is set to 1, x stands for the lower component χ, and k replaces the coupling cπ. All five variables are assumed positive, whereas V = −Z/r and E are negative for the hydrogen 1s state.
-/

open Real

namespace TwoAlgebraicStepsFromTheDirac

/-- For positive dd, en, k, x and v, the scalar Dirac quadratic form v − en + 2kx − (dd + en)x² equals v − en + k²/(dd + en), which does not depend on the lower component x, minus (dd + en)(x − k/(dd + en))². -/
theorem dirac_form_complete_square_in_lower_component (dd en k x v : ℝ) (hdd : 0 < dd) (hen : 0 < en) (hk : 0 < k) (hx : 0 < x) (hv : 0 < v) :
    v - en + 2 * k * x - (dd + en) * x ^ 2 = v - en + k ^ 2 / (dd + en) - (dd + en) * (x - k / (dd + en)) ^ 2 := by
  field_simp
  ring

/-- For positive dd and en, the factor 1/(dd + en) equals the two terms kept in IORA, 1/dd − en/dd², plus the exact remainder en²/(dd²(dd + en)). -/
theorem energy_denominator_eq_iora_terms_add_remainder (dd en : ℝ) (hdd : 0 < dd) (hen : 0 < en) :
    1 / (dd + en) = 1 / dd - en / dd ^ 2 + en ^ 2 / (dd ^ 2 * (dd + en)) := by
  field_simp
  ring

end TwoAlgebraicStepsFromTheDirac
